import Mathlib

/-!
# Threshold window of a partially depleted floating-body cell

A partially depleted n-channel transistor stores excess hole charge Q per gate area, raising its body potential to V_b and lowering its threshold by the window ΔV. The premises are the depletion approximation, negligible inversion charge and hole conservation. F is the threshold surface potential. Per area, C_ox is the oxide capacitance, C_d the zero-bias depletion capacitance, and C_p a constant capacitance from the body to fixed-potential nodes.

The normalized window is w = ΔV·C_ox/(2F·C_d), the normalized charge is s = Q/(2F·C_d), and r = C_p/C_d. The model gives V_b/F = 2w−w² and the charge balance s = (1+r)w−rw²/2, solved by the window formula w = 2s/(1+r+√((1+r)²−2rs)). The charge deficit d = 1+r/2−s measures the distance from the upper end of the range of s. The linear voltage law ΔV ≈ (C_d/C_ox)V_b falls short of the window by the fraction f = w/2.
-/

open Real

namespace ThresholdWindowOfAPartiallyDepleted

/-- At normalized charge s = 1 + r/2 − d, the discriminant (1 + r)² − 2rs in the window formula equals 1 + 2rd. -/
theorem discriminant_in_terms_of_charge_deficit (r d : ℝ) (hr : 0 < r) (hd : 0 < d) :
    (1 + r) ^ 2 - 2 * r * (1 + r / 2 - d) = 1 + 2 * r * d := by
  ring

/-- The window formula written in the charge deficit, (2 + r − 2d)/(1 + r + √(1 + 2rd)), equals 1 at d = 0. -/
theorem window_formula_eq_one_at_zero_deficit (r : ℝ) (hr : 0 < r) (hne : 1 + r + √(1 + 2 * r * 0) ≠ 0) :
    (2 + r - 2 * 0) / (1 + r + √(1 + 2 * r * 0)) = 1 := by
  grind

/-- For any fixed capacitance ratio r > 0, the derivative of the window formula with respect to the charge deficit d is −1 at d = 0. -/
theorem window_formula_slope_eq_neg_one_at_zero_deficit (r : ℝ) (hr : 0 < r) (hne : 1 + r + √(1 + 2 * r * 0) ≠ 0) :
    deriv (fun d ↦ (2 + r - 2 * d) / (1 + r + √(1 + 2 * r * d))) 0 = -1 := by
  have hder : HasDerivAt (fun d ↦ (2 + r - 2 * d) / (1 + r + √(1 + 2 * r * d))) _ 0 :=
    (((hasDerivAt_id' _).const_mul 2).const_sub (2 + r)).fun_div (((((hasDerivAt_id' _).const_mul (2 * r)).const_add 1).sqrt (by positivity)).const_add (1 + r)) (by positivity)
  rw [hder.deriv]
  grind

/-- At capacitance ratio r = 0, the window formula gives a normalized window equal to the normalized charge s. -/
theorem window_eq_charge_at_zero_capacitance_ratio (s : ℝ) (hs : 0 < s) (hne : 1 + 0 + √((1 + 0) ^ 2 - 2 * 0 * s) ≠ 0) :
    2 * s / (1 + 0 + √((1 + 0) ^ 2 - 2 * 0 * s)) = s := by
  norm_num

/-- At w = 2f, where the linear voltage law falls short by the fraction f, the normalized body potential 2w − w² equals 4f(1 − f). -/
theorem body_potential_at_linear_law_shortfall (f : ℝ) (hf : 0 < f) :
    2 * (2 * f) - (2 * f) ^ 2 = 4 * f * (1 - f) := by
  ring

/-- At fixed r, the derivative of the normalized charge s = (1 + r)w − rw²/2 with respect to the normalized window w is 1 + r(1 − w). -/
theorem derivative_of_charge_with_respect_to_window (w r : ℝ) (hw : 0 < w) (hr : 0 < r) :
    deriv (fun w ↦ (1 + r) * w - r * w ^ 2 / 2) w = 1 + r * (1 - w) := by
  have hder : HasDerivAt (fun w ↦ (1 + r) * w - r * w ^ 2 / 2) _ w :=
    ((hasDerivAt_id' _).const_mul (1 + r)).fun_sub ((((hasDerivAt_id' _).fun_pow 2).const_mul r).div_const 2)
  rw [hder.deriv]
  ring

end ThresholdWindowOfAPartiallyDepleted
